import Mathlib

/-!
# Palladium removal in cyclic etching: decay of the modified layer and parameters from removals at equally spaced fluences

An oxidation step binds n0 palladium atoms per area in a modified surface layer, the same number in every cycle. Argon ions then strike the surface uniformly, without further oxidation. The modified atoms still present cover an area fraction equal to their remaining share; the rest is bare metal. Each ion removes on average yc palladium atoms from modified surface or y from bare metal, both constant. The fluence t is the number of ions per area.

p1, p2 and p3 are the palladium atoms removed per area in cycles with fluences F, 2F and 3F. Here q = exp(−yc·F/n0) is the fraction of modified atoms left after fluence F, b = y·F, and a = n0·(1 − y/yc) is the intercept at zero fluence of the straight line that the removal approaches at large fluence.
-/

open Real

namespace PalladiumRemovalInCyclicEtchingDecay

/-- If n0·exp(−yc·t/n0) modified palladium atoms per area remain at fluence t, their derivative with respect to t is −yc times the remaining fraction. -/
theorem deriv_modified_atoms_eq_neg_yield_mul_coverage (n0 yc t : ℝ) (hn0 : 0 < n0) (hyc : 0 < yc) (ht : 0 < t) :
    deriv (fun t ↦ n0 * exp ((-yc) * t / n0)) t = (-yc) * (n0 * exp ((-yc) * t / n0)) / n0 := by
  have hder : HasDerivAt (fun t ↦ n0 * exp ((-yc) * t / n0)) _ t :=
    (((hasDerivAt_id' _).const_mul (-yc)).div_const n0).exp.const_mul n0
  rw [hder.deriv]
  ring

/-- The removals at one, two and three times the first fluence give the fraction of modified atoms left after the first fluence as q = (2·p2 − p1 − p3)/(2·p1 − p2). -/
theorem remaining_fraction_from_three_removals (a b q p1 p2 p3 : ℝ) (ha : 0 < a) (hb : 0 < b) (hq : 0 < q) (hne : 2 * p1 - p2 ≠ 0)
    (ep1 : p1 = b + a * (1 - q)) (ep2 : p2 = 2 * b + a * (1 - q ^ 2))
    (ep3 : p3 = 3 * b + a * (1 - q ^ 3)) :
    (2 * p2 - p1 - p3) / (2 * p1 - p2) = q := by
  subst ep3 ep2 ep1
  field_simp
  ring

/-- The intercept a of the large-fluence line equals (2·p1 − p2)/(1 − q)², with p1 and p2 the removals at the first fluence and at twice that fluence. -/
theorem intercept_from_two_removals_and_remaining_fraction (a b q p1 p2 : ℝ) (ha : 0 < a) (hb : 0 < b) (hq : 0 < q) (hne : (1 - q) ^ 2 ≠ 0)
    (ep1 : p1 = b + a * (1 - q)) (ep2 : p2 = 2 * b + a * (1 - q ^ 2)) :
    (2 * p1 - p2) / (1 - q) ^ 2 = a := by
  subst ep2 ep1
  grind

/-- The product b of bare-metal yield and first fluence equals p1 − (2·p1 − p2)/(1 − q), with p1 and p2 the removals at the first fluence and at twice that fluence. -/
theorem bare_metal_term_from_two_removals_and_remaining_fraction (a b q p1 p2 : ℝ) (ha : 0 < a) (hb : 0 < b) (hq : 0 < q) (hne : 1 - q ≠ 0)
    (ep1 : p1 = b + a * (1 - q)) (ep2 : p2 = 2 * b + a * (1 - q ^ 2)) :
    p1 - (2 * p1 - p2) / (1 - q) = b := by
  subst ep2 ep1
  field_simp
  ring

end PalladiumRemovalInCyclicEtchingDecay
